import Mathlib

/-!
# Energy release rates for pulling a template off a thin resist

A disc-shaped template is lifted without tilt from a linearly elastic, isotropic resist layer bonded to a rigid wafer. P is the tensile force, A the contact area, r the contact radius and w the layer thickness. The energy release rate is P²/2 times minus the derivative of the compliance (lift per force) with respect to contact area; where r is the variable, the derivative with respect to r is divided by 2πr. The mean stress is P/A, or P/(πr²).

For the layer under a rigid template, m is its confined modulus (stress per strain without lateral strain), and the compliance is w/(mA). For a template treated as an elastic half-space with shear-free contact, m is its reduced modulus, Young's modulus divided by one minus the squared Poisson ratio. The number q is one minus twice the resist's Poisson ratio.
-/

open Real

namespace EnergyReleaseRatesForPullingA

/-- For a layer of compliance w/(mA), the energy release rate equals the squared mean stress times the thickness, divided by twice the confined modulus. -/
theorem energy_release_rate_of_confined_layer (w m A P : ℝ) (hw : 0 < w) (hm : 0 < m) (hA : 0 < A) (hP : 0 < P) :
    P ^ 2 / 2 * (-deriv (fun A ↦ w / (m * A)) A) = (P / A) ^ 2 * w / (2 * m) := by
  have hder : HasDerivAt (fun A ↦ w / (m * A)) _ A :=
    (hasDerivAt_const _ w).fun_div ((hasDerivAt_id' _).const_mul m) (by positivity)
  rw [hder.deriv]
  field_simp
  ring

/-- The ratio of the resist's confined modulus to its Young's modulus, written with the Poisson ratio (1 − q)/2, equals (1 + q)/(q(3 − q)). -/
theorem confined_modulus_ratio_in_terms_of_q (q : ℝ) (hq : 0 < q) (hne : (1 + (1 - q) / 2) * (1 - 2 * ((1 - q) / 2)) ≠ 0)
    (hne1 : q * (3 - q) ≠ 0) :
    (1 - (1 - q) / 2) / ((1 + (1 - q) / 2) * (1 - 2 * ((1 - q) / 2))) = (1 + q) / (q * (3 - q)) := by
  grind

/-- The compliance 16/(3π²mr), which a uniformly loaded half-space template adds, contributes 4r/(3πm) times the squared mean stress to the energy release rate. -/
theorem energy_release_rate_from_uniform_load_compliance (m P r : ℝ) (hm : 0 < m) (hP : 0 < P) (hr : 0 < r) :
    P ^ 2 / 2 * (-deriv (fun r ↦ 16 / (3 * π ^ 2 * m * r)) r) / (2 * π * r) = (P / (π * r ^ 2)) ^ 2 * 4 * r / (3 * π * m) := by
  have hder : HasDerivAt (fun r ↦ 16 / (3 * π ^ 2 * m * r)) _ r :=
    (hasDerivAt_const _ 16).fun_div ((hasDerivAt_id' _).const_mul (3 * π ^ 2 * m)) (by positivity)
  rw [hder.deriv]
  field_simp
  ring

/-- For the compliance 1/(2rm) of a flat circular contact on a half-space, the energy release rate equals πr/(8m) times the squared mean stress. -/
theorem energy_release_rate_of_flat_circular_contact (m P r : ℝ) (hm : 0 < m) (hP : 0 < P) (hr : 0 < r) :
    P ^ 2 / 2 * (-deriv (fun r ↦ 1 / (2 * r * m)) r) / (2 * π * r) = (P / (π * r ^ 2)) ^ 2 * π * r / (8 * m) := by
  have hder : HasDerivAt (fun r ↦ 1 / (2 * r * m)) _ r :=
    (hasDerivAt_const _ 1).fun_div (((hasDerivAt_id' _).const_mul 2).mul_const m) (by positivity)
  rw [hder.deriv]
  field_simp
  ring

end EnergyReleaseRatesForPullingA
